import Mathlib

/-!
# Field ripple below a rippled acceptor sheet in a depleted semiconductor

A semiconductor lies under a dielectric whose permittivity is rs times its own. An acceptor sheet at depth t carries a small lateral dose ripple of wavenumber k; donors below are depleted over a width W. The potential ripple obeys Laplace's equation and vanishes at depth t+W. Between surface and sheet it is proportional to cosh(x)+rs·sinh(x), where x is k times depth. The field ripple just below the sheet is f times its planar value (sheet-charge ripple divided by semiconductor permittivity), with f = 1/(1+g·tanh(kW)) and g = (rs+tanh(kt))/(1+rs·tanh(kt)).

In the theorems, p = kt, ta = t/W, Tt = tanh(kt), Tw = tanh(kW), gT = g and ew = exp(−2kW), so that tanh(kW) = (1−ew)/(1+ew). The quotient (1−0)/(1+0) stands for tanh(kW) or tanh(kt) with exp(−2kW) or exp(−2kt), respectively, set to zero.
-/

open Real

namespace FieldRippleBelowARippledAcceptor

/-- The logarithmic derivative of the potential profile cosh x + rs·sinh x at the sheet, x = p = kt, is g = (rs + tanh p)/(1 + rs·tanh p). -/
theorem log_slope_above_sheet (rs p : ℝ) (hrs : 0 < rs) (hp : 0 < p) :
    deriv (fun x ↦ cosh x + rs * sinh x) p / (cosh p + rs * sinh p) = (rs + tanh p) / (1 + rs * tanh p) := by
  have hder : HasDerivAt (fun x ↦ cosh x + rs * sinh x) _ p :=
    (hasDerivAt_id' _).cosh.fun_add ((hasDerivAt_id' _).sinh.const_mul rs)
  rw [hder.deriv]
  simp only [Real.sinh_eq, Real.cosh_eq, Real.tanh_eq_sinh_div_cosh]
  field_simp
  ring

/-- The logarithmic slope g satisfies 1 − g = (1 − rs)(1 − tanh kt)/(1 + rs·tanh kt). -/
theorem one_sub_log_slope_factorization (rs Tt gT : ℝ) (hrs : 0 < rs) (hTt : 0 < Tt) (egT : gT = (rs + Tt) / (1 + rs * Tt)) :
    1 - gT = (1 - rs) * (1 - Tt) / (1 + rs * Tt) := by
  subst egT
  field_simp
  ring

/-- With kt written as ta·kW, the ripple factor f takes the planar value 1 at kW = 0. -/
theorem ripple_factor_eq_one_at_zero_wavenumber (rs ta : ℝ) (hrs : 0 < rs) (hta : 0 < ta)
    (hne : 1 + (rs + tanh (ta * 0)) / (1 + rs * tanh (ta * 0)) * tanh 0 ≠ 0)
    (hne1 : 1 + rs * tanh (ta * 0) ≠ 0) :
    1 / (1 + (rs + tanh (ta * 0)) / (1 + rs * tanh (ta * 0)) * tanh 0) = 1 := by
  norm_num

/-- With kt and exp(−2kW) both set to zero, as at leading order for kt ≪ 1 ≪ kW, the ripple factor f equals 1/(1 + rs). -/
theorem ripple_factor_middle_regime_leading_term (rs : ℝ) (hrs : 0 < rs)
    (hne : 1 + (rs + tanh 0) / (1 + rs * tanh 0) * (1 - 0) / (1 + 0) ≠ 0)
    (hne1 : 1 + rs * tanh 0 ≠ 0) :
    1 / (1 + (rs + tanh 0) / (1 + rs * tanh 0) * (1 - 0) / (1 + 0)) = 1 / (1 + rs) := by
  norm_num

/-- With kt set to zero, the derivative of the ripple factor f with respect to ew = exp(−2kW) at ew = 0 is 2·rs/(1 + rs)². -/
theorem ripple_factor_middle_regime_ew_coefficient (rs : ℝ) (hrs : 0 < rs)
    (hne : 1 + (rs + tanh 0) / (1 + rs * tanh 0) * (1 - 0) / (1 + 0) ≠ 0)
    (hne1 : 1 + rs * tanh 0 ≠ 0) :
    deriv (fun ew ↦ 1 / (1 + (rs + tanh 0) / (1 + rs * tanh 0) * (1 - ew) / (1 + ew))) 0 = 2 * rs / (1 + rs) ^ 2 := by
  have hder : HasDerivAt (fun ew ↦ 1 / (1 + (rs + tanh 0) / (1 + rs * tanh 0) * (1 - ew) / (1 + ew))) _ 0 :=
    (hasDerivAt_const _ 1).fun_div (((((hasDerivAt_id' _).const_sub 1).const_mul ((rs + tanh 0) / (1 + rs * tanh 0))).fun_div ((hasDerivAt_id' _).const_add 1) (by positivity)).const_add 1) (by positivity)
  rw [hder.deriv]
  simp
  ring

/-- With exp(−2kt) and exp(−2kW) both set to zero, as at leading order for short wavelengths, the ripple factor f equals 1/2 for any positive permittivity ratio rs. -/
theorem ripple_factor_short_wavelength_leading_term (rs : ℝ) (hrs : 0 < rs)
    (hne : 1 + (rs + (1 - 0) / (1 + 0)) / (1 + rs * (1 - 0) / (1 + 0)) * (1 - 0) / (1 + 0) ≠ 0)
    (hne1 : 1 + rs * (1 - 0) / (1 + 0) ≠ 0) :
    1 / (1 + (rs + (1 - 0) / (1 + 0)) / (1 + rs * (1 - 0) / (1 + 0)) * (1 - 0) / (1 + 0)) = 1 / 2 := by
  field_simp
  ring

/-- With exp(−2kt) set to zero, the derivative of the ripple factor f with respect to ew = exp(−2kW) at ew = 0 is 1/2. -/
theorem ripple_factor_short_wavelength_ew_coefficient (rs : ℝ) (hrs : 0 < rs)
    (hne : 1 + (rs + (1 - 0) / (1 + 0)) / (1 + rs * (1 - 0) / (1 + 0)) * (1 - 0) / (1 + 0) ≠ 0)
    (hne1 : 1 + rs * (1 - 0) / (1 + 0) ≠ 0) :
    deriv (fun ew ↦ 1 / (1 + (rs + (1 - 0) / (1 + 0)) / (1 + rs * (1 - 0) / (1 + 0)) * (1 - ew) / (1 + ew))) 0 = 1 / 2 := by
  have hder : HasDerivAt (fun ew ↦ 1 / (1 + (rs + (1 - 0) / (1 + 0)) / (1 + rs * (1 - 0) / (1 + 0)) * (1 - ew) / (1 + ew))) _ 0 :=
    (hasDerivAt_const _ 1).fun_div (((((hasDerivAt_id' _).const_sub 1).const_mul ((rs + (1 - 0) / (1 + 0)) / (1 + rs * (1 - 0) / (1 + 0)))).fun_div ((hasDerivAt_id' _).const_add 1) (by positivity)).const_add 1) (by positivity)
  rw [hder.deriv]
  grind

/-- The ripple factor f and its thin limit f₀ = 1/(1 + rs·tanh kW) satisfy 1 − f/f₀ = (1 − rs²)·tanh kt·tanh kW / [(1 + rs·tanh kt)(1 + g·tanh kW)]. -/
theorem ripple_factor_relative_deviation_from_thin_limit (rs Tt Tw gT : ℝ) (hrs : 0 < rs) (hTt : 0 < Tt) (hTw : 0 < Tw)
    (egT : gT = (rs + Tt) / (1 + rs * Tt)) :
    1 - (1 + rs * Tw) / (1 + gT * Tw) = (1 - rs ^ 2) * Tt * Tw / ((1 + rs * Tt) * (1 + gT * Tw)) := by
  subst egT
  field_simp
  ring

end FieldRippleBelowARippledAcceptor
